import Mathlib

/-!
# Onset of the incommensurate spin density wave in the Rice model

Electron and hole pockets with Fermi velocity v and nesting mismatch μ repel through a contact interaction, treated in the Hartree–Fock approximation. A spin density wave deviates from the commensurate wave vector by q. At temperature T (k_B = 1), set r = |μ|/(2πT), s = ħvq/(4πT) and g(y) = Re ψ(1/2 + iy), with ψ the digamma function. The paramagnet is least stable against the wave whose s minimises G(r,s), the average of g over [r − s, r + s].

The theorems take as given the expansion G(r,s) − g(r) ≈ g″(r)s²/6 + g⁽⁴⁾(r)s⁴/120, truncated at fourth order. Their symbols are d = s², p2 = −g″(r) and p4 = g⁽⁴⁾(r), with derivatives of g taken with respect to its argument. Both p2 and p4 are assumed positive, as holds just beyond the commensurate–incommensurate point, where g″ changes sign.
-/

open Real

namespace OnsetOfTheIncommensurateSpinDensity

/-- The derivative of the truncated expansion of G(r,s) − g(r) with respect to d = s² vanishes at d = 10·p2/p4, that is, at s² = −10g″(r)/g⁽⁴⁾(r). -/
theorem truncated_expansion_stationary_at_incommensurate_wave_vector (p2 p4 : ℝ) (hp2 : 0 < p2) (hp4 : 0 < p4) :
    deriv (fun d ↦ (-p2) * d / 6 + p4 * d ^ 2 / 120) (10 * p2 / p4) = 0 := by
  have hder : HasDerivAt (fun d ↦ (-p2) * d / 6 + p4 * d ^ 2 / 120) _ (10 * p2 / p4) :=
    (((hasDerivAt_id' _).const_mul (-p2)).div_const 6).fun_add ((((hasDerivAt_id' _).fun_pow 2).const_mul p4).div_const 120)
  rw [hder.deriv]
  grind

/-- At s² = 10·p2/p4, the truncated expansion of G(r,s) − g(r) equals −5·p2²/(6·p4), that is, −5g″(r)²/(6g⁽⁴⁾(r)). -/
theorem truncated_expansion_value_at_incommensurate_wave_vector (p2 p4 : ℝ) (hp2 : 0 < p2) (hp4 : 0 < p4) :
    (-p2) * (10 * p2 / p4) / 6 + p4 * (10 * p2 / p4) ^ 2 / 120 = (-5) * p2 ^ 2 / (6 * p4) := by
  field_simp
  ring

end OnsetOfTheIncommensurateSpinDensity
